import Mathlib

/-!
# Relaxation of the mean charges in two capacitively coupled RC circuits

Two nodes are each grounded through a capacitor C₀ in parallel with a resistor r, and are joined by a capacitor C_c > 0. Without a source, and with the zero-mean thermal noise averaged out, the node charges q obey dq/dτ = −Mq. The relaxation matrix M has both diagonal entries a and both off-diagonal entries b, where a + b = 1/(rC₀) and a − b = 1/(r(C₀ + 2C_c)). Over a delay τ the mean charges evolve with the matrix E(τ) = exp(−Mτ).

In the theorems, aa is a, bb is b and tt is τ, all positive. The symbol ed is the diagonal entry E₁₁ = E₂₂ = exp(−aτ) cosh(bτ), and eo is the off-diagonal entry E₁₂ = E₂₁ = −exp(−aτ) sinh(bτ), minus sign included. These closed forms are taken as hypotheses.
-/

open Real

namespace RelaxationOfTheMeanChargesIn

/-- The derivative of E₁₁ = exp(−aτ) cosh(bτ) with respect to the delay τ equals −a E₁₁ − b E₂₁. This is the diagonal component of dE/dτ = −ME. -/
theorem diagonal_entry_satisfies_relaxation_equation (aa bb tt ed eo : ℝ) (haa : 0 < aa) (hbb : 0 < bb) (htt : 0 < tt)
    (eed : ed = exp ((-aa) * tt) * cosh (bb * tt))
    (eeo : eo = (-exp ((-aa) * tt)) * sinh (bb * tt)) :
    deriv (fun tt ↦ exp ((-aa) * tt) * cosh (bb * tt)) tt = (-aa) * ed - bb * eo := by
  subst eeo eed
  have hder : HasDerivAt (fun tt ↦ exp ((-aa) * tt) * cosh (bb * tt)) _ tt :=
    ((hasDerivAt_id' _).const_mul (-aa)).exp.fun_mul ((hasDerivAt_id' _).const_mul bb).cosh
  rw [hder.deriv]
  ring

/-- The derivative of E₂₁ = −exp(−aτ) sinh(bτ) with respect to the delay τ equals −b E₁₁ − a E₂₁. This is the off-diagonal component of dE/dτ = −ME. -/
theorem off_diagonal_entry_satisfies_relaxation_equation (aa bb tt ed eo : ℝ) (haa : 0 < aa) (hbb : 0 < bb) (htt : 0 < tt)
    (eed : ed = exp ((-aa) * tt) * cosh (bb * tt))
    (eeo : eo = (-exp ((-aa) * tt)) * sinh (bb * tt)) :
    deriv (fun tt ↦ (-exp ((-aa) * tt)) * sinh (bb * tt)) tt = (-bb) * ed - aa * eo := by
  subst eeo eed
  have hder : HasDerivAt (fun tt ↦ (-exp ((-aa) * tt)) * sinh (bb * tt)) _ tt :=
    ((hasDerivAt_id' _).const_mul (-aa)).exp.fun_neg.fun_mul ((hasDerivAt_id' _).const_mul bb).sinh
  rw [hder.deriv]
  ring

end RelaxationOfTheMeanChargesIn
